import Mathlib

/-!
# Electro-optic reflectance anisotropy of a depletion layer: three derivative identities

An n-type zinc-blende crystal with a (001) surface reflects normally incident light; the ambient index is 1. Fully ionised donors of density N fill a depletion layer of width w. At depth z in this layer, the static field along the outward normal is rho·(w − z), where rho = eN/(εₛε₀) is the charge density divided by the static permittivity. This field perturbs the optical dielectric constant ε = nb² locally and linearly, nb being the unperturbed refractive index. The unperturbed amplitude reflection coefficient is r₀ = (1 − nb)/(1 + nb). To first order, reflection senses the field with depth weight Q·exp(−Qz), where Q = −4πi·nb/λ and λ is the vacuum wavelength. The weighted field equals the surface field times g(v) = 1 − (1 − exp(−v))/v, with v = Qw. Physically nb and v are complex; below, each is taken as a positive real variable.
-/

open Real

namespace ElectroOpticReflectanceAnisotropyOfA

/-- The depletion-layer field rho·(w − z) has derivative −rho with respect to the depth z, as Gauss's law requires. -/
theorem depletion_field_slope_eq_neg_rho (z w rho : ℝ) (hz : 0 < z) (hw : 0 < w) (hrho : 0 < rho) :
    deriv (fun z ↦ rho * (w - z)) z = -rho := by
  have hder : HasDerivAt (fun z ↦ rho * (w - z)) _ z :=
    ((hasDerivAt_id' _).const_sub w).const_mul rho
  rw [hder.deriv]
  ring

/-- For a real refractive index nb > 0 other than 1, the logarithmic derivative of the Fresnel coefficient r₀ with respect to ε = nb², written as (dr₀/dnb)/(2·nb)/r₀, equals 1/(nb·(nb² − 1)). -/
theorem fresnel_coefficient_log_derivative_wrt_dielectric_constant (nb : ℝ) (hnb : 0 < nb) (hne : (1 - nb) / (1 + nb) ≠ 0) (hne1 : nb * (nb ^ 2 - 1) ≠ 0) :
    deriv (fun nb ↦ (1 - nb) / (1 + nb)) nb / (2 * nb) / ((1 - nb) / (1 + nb)) = 1 / (nb * (nb ^ 2 - 1)) := by
  have hder : HasDerivAt (fun nb ↦ (1 - nb) / (1 + nb)) _ nb :=
    ((hasDerivAt_id' _).const_sub 1).fun_div ((hasDerivAt_id' _).const_add 1) (by positivity)
  rw [hder.deriv]
  grind

/-- For real v > 0, the factor g(v) = 1 − (1 − exp(−v))/v relating the weighted field to the surface field satisfies v·dg/dv = 1 − g(v) − exp(−v). -/
theorem effective_field_factor_differential_equation (v : ℝ) (hv : 0 < v) :
    v * deriv (fun v ↦ 1 - (1 - exp (-v)) / v) v = 1 - (1 - (1 - exp (-v)) / v) - exp (-v) := by
  have hder : HasDerivAt (fun v ↦ 1 - (1 - exp (-v)) / v) _ v :=
    (((hasDerivAt_id' _).fun_neg.exp.const_sub 1).fun_div (hasDerivAt_id' _) (by positivity)).const_sub 1
  rw [hder.deriv]
  field_simp
  ring

end ElectroOpticReflectanceAnisotropyOfA
